import Mathlib

/-!
# Second-harmonic polarisation of ZnSe in the axes of a (111) plate

Zinc blende ZnSe (class 4̄3m) responds to a linearly polarised field with an electric-dipole polarisation at twice the frequency. Crystal symmetry leaves one constant, d₁₄ = χ⁽²⁾_xyz/2, and the polarisation amplitude is ε₀d₁₄ times the gradient, with respect to the field, of the function F2 = 2xyz. Here x, y, z are the components of the field amplitude inside the crystal along the cube edges. The components of the same field in the axes of a (111) plate are u along (1,1,−2)/√6 and v along (−1,1,0)/√2, both in the plate, and w along the plate normal (1,1,1)/√3. Pu is the derivative of 2xyz with respect to u at fixed v and w, that is, the polarisation component along (1,1,−2)/√6 divided by ε₀d₁₄.
-/

open Real

namespace SecondHarmonicPolarisationOfZnseIn

/-- Written in the field components along the plate axes, the function F2 = 2xyz becomes 2w³/(3√3) − w(u² + v²)/√3 − 2(u³ − 3uv²)/(3√6). -/
theorem invariant_in_plate_axes (u v w x y z F2 : ℝ) (ex : x = u / √6 - v / √2 + w / √3)
    (ey : y = u / √6 + v / √2 + w / √3) (ez : z = (-2) * u / √6 + w / √3)
    (eF2 : F2 = 2 * x * y * z) :
    F2 = 2 * w ^ 3 / (3 * √3) - w * (u ^ 2 + v ^ 2) / √3 - 2 * (u ^ 3 - 3 * u * v ^ 2) / (3 * √6) := by
  subst eF2 ez ey ex
  grind

/-- The derivative Pu of 2xyz with respect to u equals (2yz + 2zx − 4xy)/√6. This is the projection of the cube-axis vector (2yz, 2zx, 2xy) on the in-plane direction (1,1,−2)/√6. -/
theorem u_derivative_eq_projection_of_cube_axis_polarisation (u v w Pu x y z : ℝ)
    (ePu : Pu = deriv (fun u ↦ 2 * (u / √6 - v / √2 + w / √3) * (u / √6 + v / √2 + w / √3) * ((-2) * u / √6 + w / √3)) u)
    (ex : x = u / √6 - v / √2 + w / √3) (ey : y = u / √6 + v / √2 + w / √3)
    (ez : z = (-2) * u / √6 + w / √3) :
    Pu = (2 * y * z + 2 * z * x - 4 * x * y) / √6 := by
  subst ez ey ex ePu
  have hder : HasDerivAt (fun u ↦ 2 * (u / √6 - v / √2 + w / √3) * (u / √6 + v / √2 + w / √3) * ((-2) * u / √6 + w / √3)) _ u :=
    ((((((hasDerivAt_id' _).div_const (√6)).sub_const (v / √2)).add_const (w / √3)).const_mul 2).fun_mul ((((hasDerivAt_id' _).div_const (√6)).add_const (v / √2)).add_const (w / √3))).fun_mul ((((hasDerivAt_id' _).const_mul (-2)).div_const (√6)).add_const (w / √3))
  rw [hder.deriv]
  ring

end SecondHarmonicPolarisationOfZnseIn
